import Mathlib

/-!
# Algebraic steps for the Dunham coefficient Y₀₁ of a diatomic molecule

A ¹Σ diatomic molecule has potential V/hc = (ωe²/4Be)·ξ²(1+a1·ξ+a2·ξ²+a3·ξ³+…), with ξ = (r−re)/re, equilibrium bond length re, harmonic wavenumber ωe and equilibrium rotational constant Be. For vibrational and rotational quantum numbers v, J and term value T, set ep = 2Be/ωe, Iv = ep·(v+½), lam = ep²·J(J+1)/2 and En = ep·T/ωe. The symbol u is v+½, except in the Kratzer theorem, where it is v.

M1, M2, M3, M4 are the moments ⟨ξⁿ⟩ at J = 0; their expressions and that of En, through order ep², are hypotheses. To this order the rotational constant Bv satisfies Bv/Be = ⟨(1+ξ)⁻²⟩ = 1−2·M1+3·M2−4·M3+5·M4, and its Iv-independent part is the Dunham coefficient Y₀₁ = Be(1+Sf·ep²/8). Sf and Qf are the stated polynomials in a1, a2, a3. LK is the effective angular momentum for the Kratzer potential; bb is the Morse parameter in V ∝ (1−exp(−bb·ξ))².
-/

open Real

namespace AlgebraicStepsForTheDunhamCoefficient

/-- The given second-order expressions for the energy En and the moments M2, M3, M4 satisfy the truncated virial relation 2·En = 2·M2 + (5/2)·a1·M3 + 3·a2·M4. -/
theorem second_order_energy_and_moments_satisfy_virial_relation (a1 a2 ep u Iv En M2 M3 M4 : ℝ) (hep : 0 < ep) (hu : 0 < u) (eIv : Iv = ep * u)
    (eEn : En = Iv + (3 * a2 / 4 - 15 * a1 ^ 2 / 16) * Iv ^ 2 + (12 * a2 - 7 * a1 ^ 2) * ep ^ 2 / 64)
    (eM2 : M2 = Iv + (15 * a1 ^ 2 / 4 - 3 * a2 / 2) * Iv ^ 2 + (7 * a1 ^ 2 / 16 - 3 * a2 / 8) * ep ^ 2)
    (eM3 : M3 = (-a1) * (15 * Iv ^ 2 / 4 + 7 * ep ^ 2 / 16))
    (eM4 : M4 = 3 * Iv ^ 2 / 2 + 3 * ep ^ 2 / 8) :
    2 * En = 2 * M2 + 5 * a1 * M3 / 2 + 3 * a2 * M4 := by
  subst eM4 eM3 eM2 eEn eIv
  ring

/-- With the given expressions for the moments, the truncated expansion 1 − 2·M1 + 3·M2 − 4·M3 + 5·M4 of Bv/Be equals 1 + Sf·ep²/8 + 3(1 + a1)·Iv + (3/2)·Qf·Iv². -/
theorem rotational_constant_expansion_from_moments (a1 a2 a3 ep u Iv M2 M3 M4 M1 Qf Sf : ℝ) (hep : 0 < ep) (hu : 0 < u) (eIv : Iv = ep * u)
    (eM2 : M2 = Iv + (15 * a1 ^ 2 / 4 - 3 * a2 / 2) * Iv ^ 2 + (7 * a1 ^ 2 / 16 - 3 * a2 / 8) * ep ^ 2)
    (eM3 : M3 = (-a1) * (15 * Iv ^ 2 / 4 + 7 * ep ^ 2 / 16))
    (eM4 : M4 = 3 * Iv ^ 2 / 2 + 3 * ep ^ 2 / 8)
    (eM1 : M1 = (-3) * a1 * M2 / 2 - 2 * a2 * M3 - 5 * a3 * M4 / 2)
    (eQf : Qf = 5 + 10 * a1 - 3 * a2 + 5 * a3 - 13 * a1 * a2 + 15 * (a1 ^ 2 + a1 ^ 3) / 2)
    (eSf : Sf = 15 + 14 * a1 - 9 * a2 + 15 * a3 - 23 * a1 * a2 + 21 * (a1 ^ 2 + a1 ^ 3) / 2) :
    1 - 2 * M1 + 3 * M2 - 4 * M3 + 5 * M4 = 1 + Sf * ep ^ 2 / 8 + 3 * (1 + a1) * Iv + 3 * Qf * Iv ^ 2 / 2 := by
  subst eSf eQf eM1 eM4 eM3 eM2 eIv
  ring

/-- For positive lam, ep and u (here u = v), and LK = √(1 + 2·lam + ep²/4)/ep − ½, two expressions for the Kratzer levels agree: ½ − 1/[2(ep·(u + ½) + √(1 + 2·lam + ep²/4))²] equals the Coulomb form ½ − 1/[2·ep²(u + LK + 1)²]. -/
theorem kratzer_level_expressions_agree (lam ep u LK : ℝ) (hlam : 0 < lam) (hep : 0 < ep) (hu : 0 < u)
    (hne : 2 * ep ^ 2 * (u + LK + 1) ^ 2 ≠ 0)
    (eLK : LK = √(1 + 2 * lam + ep ^ 2 / 4) / ep - 1 / 2) :
    1 / 2 - 1 / (2 * (ep * (u + 1 / 2) + √(1 + 2 * lam + ep ^ 2 / 4)) ^ 2) = 1 / 2 - 1 / (2 * ep ^ 2 * (u + LK + 1) ^ 2) := by
  subst eLK
  grind

end AlgebraicStepsForTheDunhamCoefficient
